import Mathlib

/-!
# Two steps on Bargmann's bound: delta shells and Debye-screened hydrogen

Bargmann's bound says that a central potential V holds fewer than I/(2l+1) levels of angular momentum l, where I = ∫ r max(−U,0) dr > 0 and U = 2mV/ħ².

Its sharpness is tested with attractive delta shells whose radii grow geometrically with ratio ρ. Each has 1+ee times the strength at which a single shell starts to bind. The trial functions, one per shell, have the normalised kinetic-energy matrix q^|j−k|, with q = ρ^(−l−1/2). Gershgorin's theorem bounds its eigenvalues below by 1−2q/(1−q). The energy is negative definite on their span if all eigenvalues exceed 1/(1+ee).

For hydrogen with Debye screening length D and Bohr radius a, the trial function t^(l+1)exp(−βt), with t = r/D, has negative energy when D/a exceeds (l+1)(1+y)^(2l+2)/(4y^(2l+1)). Here y = 2β is twice its dimensionless decay constant. The function log is the natural logarithm.
-/

open Real

namespace TwoStepsOnBargmannSBound

/-- For a relative excess shell strength ee > 0 and q = ee/(2+3ee), with 1 − q ≠ 0, the Gershgorin expression 1 − 2q/(1−q) equals 1/(1+ee). -/
theorem gershgorin_bound_at_critical_ratio (ee : ℝ) (hee : 0 < ee) (hne : 1 - ee / (2 + 3 * ee) ≠ 0) :
    1 - 2 * (ee / (2 + 3 * ee)) / (1 - ee / (2 + 3 * ee)) = 1 / (1 + ee) := by
  grind

/-- For y > 0, the derivative with respect to y of (2l+2) log(1+y) − (2l+1) log y, the y-dependent part of the logarithm of the trial function's binding threshold for D/a, equals (y − 2l − 1)/(y(1+y)). -/
theorem log_derivative_of_trial_binding_threshold (y l : ℝ) (hy : 0 < y) :
    deriv (fun y ↦ (2 * l + 2) * log (1 + y) - (2 * l + 1) * log y) y = (y - 2 * l - 1) / (y * (1 + y)) := by
  have hder : HasDerivAt (fun y ↦ (2 * l + 2) * log (1 + y) - (2 * l + 1) * log y) _ y :=
    ((((hasDerivAt_id' _).const_add 1).log (by positivity)).const_mul (2 * l + 2)).fun_sub (((hasDerivAt_id' _).log (by positivity)).const_mul (2 * l + 1))
  rw [hder.deriv]
  field_simp
  ring

end TwoStepsOnBargmannSBound
